import Mathlib

/-!
# Sensitivity of gate delay to threshold voltage

A logic gate's output is driven by one n-channel transistor with its source at ground and its gate at the supply voltage p. The transistor's threshold voltage is w, and a is its slope factor times the thermal voltage kT/q. The scaled gate drive is y = (p − w)/(2a), and x = exp y.

Two premises are made. The drive current is proportional to log²(1 + exp y), where log is the natural logarithm, and the delay is proportional to p divided by this current. Both factors of proportionality are independent of w. The threshold voltage varies while p and a stay fixed.

The delay sensitivity is the derivative of the delay with respect to w, divided by the delay. Multiplied by a, it becomes the dimensionless scaled sensitivity exp y/((1 + exp y) log(1 + exp y)), or x/((1 + x) log(1 + x)).
-/

open Real

namespace SensitivityOfGateDelayToThreshold

/-- The fractional change of the delay per unit of threshold voltage is exp y/(a (1 + exp y) log(1 + exp y)), with y = (p − w)/(2a). -/
theorem delay_sensitivity_to_threshold_voltage (a p w : ℝ) (ha : 0 < a) (hp : 0 < p) (hw : 0 < w)
    (hne : (log (1 + exp ((p - w) / (2 * a)))) ^ 2 ≠ 0)
    (hne1 : a * (1 + exp ((p - w) / (2 * a))) * log (1 + exp ((p - w) / (2 * a))) ≠ 0) :
    deriv (fun w ↦ 1 / (log (1 + exp ((p - w) / (2 * a)))) ^ 2) w * (log (1 + exp ((p - w) / (2 * a)))) ^ 2 = exp ((p - w) / (2 * a)) / (a * (1 + exp ((p - w) / (2 * a))) * log (1 + exp ((p - w) / (2 * a)))) := by
  have hder : HasDerivAt (fun w ↦ 1 / (log (1 + exp ((p - w) / (2 * a)))) ^ 2) _ w :=
    (hasDerivAt_const _ 1).fun_div ((((((hasDerivAt_id' _).const_sub p).div_const (2 * a)).exp.const_add 1).log (by positivity)).fun_pow 2) hne
  rw [hder.deriv]
  grind

/-- The denominator minus the numerator of the scaled sensitivity, (1 + x) log(1 + x) − x, has the derivative log(1 + x) with respect to x, for x > 0. -/
theorem deriv_denominator_sub_numerator_of_scaled_sensitivity (x : ℝ) (hx : 0 < x) :
    deriv (fun x ↦ (1 + x) * log (1 + x) - x) x = log (1 + x) := by
  have hder : HasDerivAt (fun x ↦ (1 + x) * log (1 + x) - x) _ x :=
    (((hasDerivAt_id' _).const_add 1).fun_mul (((hasDerivAt_id' _).const_add 1).log (by positivity))).fun_sub (hasDerivAt_id' _)
  rw [hder.deriv]
  field_simp
  ring

/-- The derivative of the scaled sensitivity with respect to the scaled gate drive y is exp y (log(1 + exp y) − exp y)/((1 + exp y)² log²(1 + exp y)). -/
theorem deriv_scaled_sensitivity_wrt_scaled_gate_drive (y : ℝ) (hne : (1 + exp y) * log (1 + exp y) ≠ 0)
    (hne1 : (1 + exp y) ^ 2 * (log (1 + exp y)) ^ 2 ≠ 0) :
    deriv (fun y ↦ exp y / ((1 + exp y) * log (1 + exp y))) y = exp y * (log (1 + exp y) - exp y) / ((1 + exp y) ^ 2 * (log (1 + exp y)) ^ 2) := by
  have hder : HasDerivAt (fun y ↦ exp y / ((1 + exp y) * log (1 + exp y))) _ y :=
    (hasDerivAt_id' _).exp.fun_div (((hasDerivAt_id' _).exp.const_add 1).fun_mul (((hasDerivAt_id' _).exp.const_add 1).log (by positivity))) hne
  rw [hder.deriv]
  field_simp
  ring

end SensitivityOfGateDelayToThreshold
